import Mathlib

/-!
# Hartree's function Y⁰ and the orbital energy of a model 1s² ion

Two electrons share the 1s shell around a fixed point nucleus of charge number zz (as in Li⁺), treated nonrelativistically in atomic units. The radial orbital is modelled as P = 2ζ^(3/2)·r·exp(−ζr), and x = ζr is the scaled radius.

Zm is the probability of finding a given electron inside r. Ym is Hartree's function Y⁰, r times the repulsive potential of one electron's charge cloud. rhom = P²/ζ is the radial probability density per unit x. Their closed forms are taken as hypotheses.

Each electron moves in the field of the nucleus and the other electron, with orbital energy ε = ζ²/2−zz·ζ+5ζ/8. The exponent is taken as ζ = zz−5/16, which minimizes the total energy. With zz treated as continuous, eta = zz−15/16. For positive eta, the decay constant belonging to ε is κ = √(−2ε).
-/

open Real

namespace HartreeSFunctionYAndThe

/-- For x > 0, the difference Ym − Zm, the part of Y⁰ produced by the charge outside the radius, equals x(1 + 2x)·exp(−2x) in the model. -/
theorem outer_charge_contribution_closed_form (x Ym Zm : ℝ) (hx : 0 < x) (eYm : Ym = 1 - (1 + x) * exp ((-2) * x))
    (eZm : Zm = 1 - (1 + 2 * x + 2 * x ^ 2) * exp ((-2) * x)) :
    Ym - Zm = x * (1 + 2 * x) * exp ((-2) * x) := by
  subst eZm eYm
  ring

/-- For x > 0, the model function Ym falls short of 1 by exactly rhom/(4x) times (1 + 1/x), where rhom is the scaled radial density. -/
theorem hartree_function_deficit_in_terms_of_density (x Ym rhom : ℝ) (hx : 0 < x) (eYm : Ym = 1 - (1 + x) * exp ((-2) * x))
    (erhom : rhom = 4 * x ^ 2 * exp ((-2) * x)) :
    1 - Ym = rhom / (4 * x) * (1 + 1 / x) := by
  subst erhom eYm
  field_simp
  ring

/-- At ζ = zz − 5/16, the model orbital energy ζ²/2 − zz·ζ + 5ζ/8 factors as −(zz − 5/16)(zz − 15/16)/2. -/
theorem model_orbital_energy_factorization (zz : ℝ) (hzz : 0 < zz) :
    (zz - 5 / 16) ^ 2 / 2 - zz * (zz - 5 / 16) + 5 * (zz - 5 / 16) / 8 = (-(zz - 5 / 16)) * (zz - 15 / 16) / 2 := by
  ring

/-- With zz = eta + 15/16 and eta > 0, the product (zz − 5/16)(zz − 15/16), which is the model's κ² = −2ε, equals eta·(eta + 5/8). -/
theorem squared_decay_constant_in_terms_of_eta (eta : ℝ) (heta : 0 < eta) :
    (eta + 15 / 16 - 5 / 16) * (eta + 15 / 16 - 15 / 16) = eta * (eta + 5 / 8) := by
  ring

end HartreeSFunctionYAndThe
